import Mathlib

/-!
# Spin and orbital moments of Gd³⁺ from M₄,₅ dichroism

X-ray dichroism at the M₅ and M₄ edges (3d → 4f) gives the moments of the 4f electrons of Gd³⁺. The 3d shell is full, and both edges share one intensity factor. A 4f hole has orbital projection m and spin projection s; wp, wm and wz are its relative strengths for orbital changes +1, −1 and 0 on absorption. Its dichroism (+1 minus −1), divided by the common factor, is one5 at M₅ and one4 at M₄.

For the measured spectrum, a5 and a4 = −b4 are the energy-integrated dichroisms at M₅ and M₄, At is the total area over both edges and all three orbital changes, and nn is the number of 4f holes. Sf and Lf are the spin and orbital moments along z in units of ħ, for zero magnetic dipole term; rf is their ratio. The independent standard errors of a5, a4 and At are u5, u4 and ut.
-/

open Real

namespace SpinAndOrbitalMomentsOfGd

/-- For a hole with orbital projection m, the relative strengths of the three dipole transitions add up to 1. -/
theorem relative_strengths_sum_to_one (m wm wp wz : ℝ) (ewm : wm = (2 - m) * (3 - m) / 30) (ewp : wp = (2 + m) * (3 + m) / 30)
    (ewz : wz = (9 - m ^ 2) / 15) :
    wp + wm + wz = 1 := by
  subst ewz ewp ewm
  ring

/-- The dichroism of one hole, added over the M₅ and M₄ edges, is m/3. It does not depend on the spin projection. -/
theorem one_hole_dichroism_sum_eq_m_div_three (m s wm wp one4 one5 : ℝ) (ewm : wm = (2 - m) * (3 - m) / 30)
    (ewp : wp = (2 + m) * (3 + m) / 30)
    (eone4 : one4 = wp * (2 - 2 * s * (m - 1)) / 5 - wm * (2 - 2 * s * (m + 1)) / 5)
    (eone5 : one5 = wp * (3 + 2 * s * (m - 1)) / 5 - wm * (3 + 2 * s * (m + 1)) / 5) :
    one5 + one4 = m / 3 := by
  subst eone5 eone4 ewp ewm
  ring

/-- For one hole, the M₅ dichroism minus 3/2 of the M₄ dichroism equals 2s(2m² − 3)/15. -/
theorem one_hole_spin_combination (m s wm wp one4 one5 : ℝ) (ewm : wm = (2 - m) * (3 - m) / 30)
    (ewp : wp = (2 + m) * (3 + m) / 30)
    (eone4 : one4 = wp * (2 - 2 * s * (m - 1)) / 5 - wm * (2 - 2 * s * (m + 1)) / 5)
    (eone5 : one5 = wp * (3 + 2 * s * (m - 1)) / 5 - wm * (3 + 2 * s * (m + 1)) / 5) :
    one5 - 3 / 2 * one4 = 2 * s * (2 * m ^ 2 - 3) / 15 := by
  subst eone5 eone4 ewp ewm
  ring

/-- For one hole, the M₅ dichroism minus 3/2 of the M₄ dichroism is −2/3 times the sum of its spin contribution −s and three times its magnetic dipole contribution −s(2m² − 8)/15. -/
theorem one_hole_spin_sum_rule (m s wm wp one4 one5 : ℝ) (ewm : wm = (2 - m) * (3 - m) / 30)
    (ewp : wp = (2 + m) * (3 + m) / 30)
    (eone4 : one4 = wp * (2 - 2 * s * (m - 1)) / 5 - wm * (2 - 2 * s * (m + 1)) / 5)
    (eone5 : one5 = wp * (3 + 2 * s * (m - 1)) / 5 - wm * (3 + 2 * s * (m + 1)) / 5) :
    one5 - 3 / 2 * one4 = (-2) / 3 * ((-s) + 3 * ((-s) * (2 * m ^ 2 - 8) / 15)) := by
  subst eone5 eone4 ewp ewm
  ring

/-- The ratio of the orbital moment to the spin moment equals 4(a5 − b4)/(2a5 + 3b4). The number of holes and the total area cancel. -/
theorem orbital_to_spin_ratio_from_dichroism (a5 b4 At nn Lf Sf rf : ℝ) (ha5 : 0 < a5) (hb4 : 0 < b4) (hAt : 0 < At) (hnn : 0 < nn)
    (hne : Sf ≠ 0) (eLf : Lf = (-3) * nn * (a5 - b4) / At)
    (eSf : Sf = (-3) * nn / 2 * (a5 + 3 / 2 * b4) / At)
    (erf : rf = 4 * (a5 - b4) / (2 * a5 + 3 * b4)) :
    Lf / Sf = rf := by
  subst erf eSf eLf
  field_simp
  ring

/-- The first-order variance of the orbital moment, summed from the errors of the two dichroisms and the total area at a fixed number of holes, is (3nn/At)²·[u5² + u4² + (a5 + a4)²·ut²/At²]. -/
theorem orbital_moment_variance (a5 b4 At nn u5 u4 ut a4 : ℝ) (ha5 : 0 < a5) (hb4 : 0 < b4) (hAt : 0 < At) (hnn : 0 < nn)
    (hu5 : 0 < u5) (hu4 : 0 < u4) (hut : 0 < ut) (ea4 : a4 = -b4) :
    (deriv (fun a5 ↦ (-3) * nn * (a5 - b4) / At) a5) ^ 2 * u5 ^ 2 + (deriv (fun b4 ↦ (-3) * nn * (a5 - b4) / At) b4) ^ 2 * u4 ^ 2 + (deriv (fun At ↦ (-3) * nn * (a5 - b4) / At) At) ^ 2 * ut ^ 2 = (3 * nn / At) ^ 2 * (u5 ^ 2 + u4 ^ 2 + (a5 + a4) ^ 2 / At ^ 2 * ut ^ 2) := by
  subst ea4
  have hder1 : HasDerivAt (fun a5 ↦ (-3) * nn * (a5 - b4) / At) _ a5 :=
    (((hasDerivAt_id' _).sub_const b4).const_mul ((-3) * nn)).div_const At
  have hder2 : HasDerivAt (fun b4 ↦ (-3) * nn * (a5 - b4) / At) _ b4 :=
    (((hasDerivAt_id' _).const_sub a5).const_mul ((-3) * nn)).div_const At
  have hder3 : HasDerivAt (fun At ↦ (-3) * nn * (a5 - b4) / At) _ At :=
    (hasDerivAt_const _ ((-3) * nn * (a5 - b4))).fun_div (hasDerivAt_id' _) (by positivity)
  rw [hder1.deriv, hder2.deriv, hder3.deriv]
  ring

end SpinAndOrbitalMomentsOfGd
